import Mathlib

/-!
# Edge lengths and edge energies of a hexagonal MoS₂ island

A flat MoS₂ island is a hexagon with 120° corners, in which three zigzag edges of one termination alternate with three of the other. Their excess free energies per unit length, a and b, are positive constants at fixed temperature and sulfur chemical potential. The a edges have length x and the b edges length y. The corners lie, in order, at (0, 0), (x, 0), (X2, Y2), (X3, Y3), (X4, Y3) and (X5, Y2). The difference x − y is q, and w is the island area times 4/√3. The Wulff region is the set of points whose projection on each edge normal is at most the energy of that edge. For 1/2 < a/b < 2 it is a hexagon with edge lengths 2(2b − a)/√3 and 2(2a − b)/√3, and the island of lowest edge energy has its shape.
-/

open Real

namespace EdgeLengthsAndEdgeEnergiesOf

/-- The area of the hexagonal island, computed from the coordinates of its corners, is √3/4 · (x² + 4xy + y²). -/
theorem hexagon_area_from_edge_lengths (x y X2 X3 X4 X5 Y2 Y3 : ℝ) (hx : 0 < x) (hy : 0 < y) (eX2 : X2 = x + y / 2)
    (eX3 : X3 = (x + y) / 2) (eX4 : X4 = (x - y) / 2) (eX5 : X5 = (-y) / 2)
    (eY2 : Y2 = √3 * y / 2) (eY3 : Y3 = √3 * (x + y) / 2) :
    (x * Y2 + (X2 * Y3 - X3 * Y2) + (X3 * Y3 - X4 * Y3) + (X4 * Y2 - X5 * Y3)) / 2 = √3 / 4 * (x ^ 2 + 4 * x * y + y ^ 2) := by
  subst eY3 eY2 eX5 eX4 eX3 eX2
  ring

/-- At fixed area, the sum of the two edge lengths, √((2w + q²)/3), has the derivative q/(3 · sum) with respect to their difference q, for q > 0. -/
theorem deriv_edge_length_sum_at_fixed_area (q w : ℝ) (hq : 0 < q) (hw : 0 < w) :
    deriv (fun q ↦ √((2 * w + q ^ 2) / 3)) q = q / (3 * √((2 * w + q ^ 2) / 3)) := by
  have hder : HasDerivAt (fun q ↦ √((2 * w + q ^ 2) / 3)) _ q :=
    ((((hasDerivAt_id' _).fun_pow 2).const_add (2 * w)).div_const 3).sqrt (by positivity)
  rw [hder.deriv]
  ring

/-- For the hexagonal Wulff region, half the sum of edge energy times edge length over the six edges, which is its area, equals √3 (4ab − a² − b²). -/
theorem wulff_hexagon_area (a b : ℝ) (ha : 0 < a) (hb : 0 < b) :
    3 * (a * 2 * (2 * b - a) / √3 + b * 2 * (2 * a - b) / √3) / 2 = √3 * (4 * a * b - a ^ 2 - b ^ 2) := by
  field_simp
  rw [Real.sq_sqrt (by positivity)]
  ring

/-- If the lengths of the a and b edges are in the ratio (2b − a) : (2a − b), then the a length plus twice the b length, divided by twice the a length plus the b length, gives the energy ratio a/b. -/
theorem edge_energy_ratio_from_edge_lengths (a b : ℝ) (ha : 0 < a) (hb : 0 < b) (hne : 2 * (2 * b - a) + (2 * a - b) ≠ 0) :
    (2 * b - a + 2 * (2 * a - b)) / (2 * (2 * b - a) + (2 * a - b)) = a / b := by
  ring

end EdgeLengthsAndEdgeEnergiesOf
